import Mathlib

/-!
# Field charging of a dielectric sphere by drifting ions

A dielectric sphere (radius A, relative permittivity K) captures positive ions drifting in an electric field that is uniform, with strength Es, far away. The gas has permittivity ee = ε₀. Diffusion and the ion cloud's field are neglected. The captured charge Q spreads evenly over the surface. With r the distance from the centre, th the angle from the field direction, and bs or bb the polarisation factor β = (K−1)/(K+2), the trial potentials outside and inside are

Φ_out = −Es·r·cos(th) + β·Es·A³·cos(th)/r² + Q/(4π·ee·r),
Φ_in = −(1−β)·Es·r·cos(th) + Q/(4π·ee·A).

Further, s = A/r, tt is the time since charging began, and TT = 4ε₀/(e·Nᵢ·b) is the charging time constant (ion charge e, distant ion density Nᵢ, mobility b). The charge fraction x is Q divided by the saturation charge, at which the inward surface field just disappears.
-/

open Real

namespace FieldChargingOfADielectricSphere

/-- The outer and inner potentials are equal on the surface r = A, at every angle th. -/
theorem potentials_agree_at_surface (K A Es Q ee th : ℝ) (hK : 0 < K) (hA : 0 < A) (hEs : 0 < Es) (hQ : 0 < Q) (hee : 0 < ee) :
    (-Es) * A * cos th + (K - 1) / (K + 2) * Es * A ^ 3 * cos th / A ^ 2 + Q / (4 * π * ee * A) = (-(1 - (K - 1) / (K + 2))) * Es * A * cos th + Q / (4 * π * ee * A) := by
  field_simp
  ring

/-- At r = A, the radial electric displacement from the outer potential minus that from the inner potential equals the uniform surface charge density Q/(4π·A²). -/
theorem normal_displacement_jump_eq_surface_charge_density (K A Es Q ee th : ℝ) (hK : 0 < K) (hA : 0 < A) (hEs : 0 < Es) (hQ : 0 < Q) (hee : 0 < ee) :
    (-ee) * deriv (fun r ↦ (-Es) * r * cos th + (K - 1) / (K + 2) * Es * A ^ 3 * cos th / r ^ 2 + Q / (4 * π * ee * r)) A + K * ee * deriv (fun r ↦ (-(1 - (K - 1) / (K + 2))) * Es * r * cos th + Q / (4 * π * ee * A)) A = Q / (4 * π * A ^ 2) := by
  have hder1 : HasDerivAt (fun r ↦ (-Es) * r * cos th + (K - 1) / (K + 2) * Es * A ^ 3 * cos th / r ^ 2 + Q / (4 * π * ee * r)) _ A :=
    ((((hasDerivAt_id' _).const_mul (-Es)).mul_const (cos th)).fun_add ((hasDerivAt_const _ ((K - 1) / (K + 2) * Es * A ^ 3 * cos th)).fun_div ((hasDerivAt_id' _).fun_pow 2) (by positivity))).fun_add ((hasDerivAt_const _ Q).fun_div ((hasDerivAt_id' _).const_mul (4 * π * ee)) (by positivity))
  have hder2 : HasDerivAt (fun r ↦ (-(1 - (K - 1) / (K + 2))) * Es * r * cos th + Q / (4 * π * ee * A)) _ A :=
    (((hasDerivAt_id' _).const_mul ((-(1 - (K - 1) / (K + 2))) * Es)).mul_const (cos th)).add_const (Q / (4 * π * ee * A))
  rw [hder1.deriv, hder2.deriv]
  field_simp
  ring

/-- The radial field −∂Φ_out/∂r at r = A is 3K/(K+2)·Es·cos(th) plus the Coulomb field Q/(4π·ee·A²) of the captured charge. -/
theorem radial_field_at_surface (K A Es Q ee th : ℝ) (hK : 0 < K) (hA : 0 < A) (hEs : 0 < Es) (hQ : 0 < Q) (hee : 0 < ee) :
    -deriv (fun r ↦ (-Es) * r * cos th + (K - 1) / (K + 2) * Es * A ^ 3 * cos th / r ^ 2 + Q / (4 * π * ee * r)) A = 3 * K / (K + 2) * Es * cos th + Q / (4 * π * ee * A ^ 2) := by
  have hder : HasDerivAt (fun r ↦ (-Es) * r * cos th + (K - 1) / (K + 2) * Es * A ^ 3 * cos th / r ^ 2 + Q / (4 * π * ee * r)) _ A :=
    ((((hasDerivAt_id' _).const_mul (-Es)).mul_const (cos th)).fun_add ((hasDerivAt_const _ ((K - 1) / (K + 2) * Es * A ^ 3 * cos th)).fun_div ((hasDerivAt_id' _).fun_pow 2) (by positivity))).fun_add ((hasDerivAt_const _ Q).fun_div ((hasDerivAt_id' _).const_mul (4 * π * ee)) (by positivity))
  rw [hder.deriv]
  field_simp
  ring

/-- The angular field −(1/r)·∂Φ_out/∂th equals −Es·sin(th)·(1 − bs·A³/r³), where bs = (K−1)/(K+2). -/
theorem angular_field_of_outer_potential (K A r Es Q ee th bs : ℝ) (hK : 0 < K) (hA : 0 < A) (hr : 0 < r) (hEs : 0 < Es)
    (hQ : 0 < Q) (hee : 0 < ee) (ebs : bs = (K - 1) / (K + 2)) :
    (-deriv (fun th ↦ (-Es) * r * cos th + (K - 1) / (K + 2) * Es * A ^ 3 * cos th / r ^ 2 + Q / (4 * π * ee * r)) th) / r = (-Es) * sin th * (1 - bs * A ^ 3 / r ^ 3) := by
  subst ebs
  have hder : HasDerivAt (fun th ↦ (-Es) * r * cos th + (K - 1) / (K + 2) * Es * A ^ 3 * cos th / r ^ 2 + Q / (4 * π * ee * r)) _ th :=
    (((hasDerivAt_id' _).cos.const_mul ((-Es) * r)).fun_add (((hasDerivAt_id' _).cos.const_mul ((K - 1) / (K + 2) * Es * A ^ 3)).div_const (r ^ 2))).add_const (Q / (4 * π * ee * r))
  rw [hder.deriv]
  field_simp
  ring

/-- The polynomial 1 + 2·bb·s³ − (1 + 2·bb)·s², which appears in the upper bound on the radial field in the region cos(th) < −x, factorises as (1 − s)·(1 + s − 2·bb·s²). -/
theorem radial_field_bound_polynomial_factorises (s bb : ℝ) (hs : 0 < s) (hbb : 0 < bb) :
    1 + 2 * bb * s ^ 3 - (1 + 2 * bb) * s ^ 2 = (1 - s) * (1 + s - 2 * bb * s ^ 2) := by
  ring

/-- For positive tt and TT, the charge fraction x = tt/(tt + TT) of Pauthenier's law satisfies the charging equation dx/d(tt) = (1 − x)²/TT. -/
theorem pauthenier_fraction_satisfies_charging_equation (tt TT : ℝ) (htt : 0 < tt) (hTT : 0 < TT) :
    deriv (fun tt ↦ tt / (tt + TT)) tt = (1 - tt / (tt + TT)) ^ 2 / TT := by
  have hder : HasDerivAt (fun tt ↦ tt / (tt + TT)) _ tt :=
    (hasDerivAt_id' _).fun_div ((hasDerivAt_id' _).add_const TT) (by positivity)
  rw [hder.deriv]
  field_simp
  ring

end FieldChargingOfADielectricSphere
